import Mathlib

/-!
# Jahn–Teller trough and second-order warping shift in a D₃ system

Two electronic E states in D₃ symmetry couple linearly and quadratically to two nuclear coordinates with radius r and angle φ. Ms is the nuclear mass, w the harmonic angular frequency and k the linear coupling constant. Without quadratic coupling, the lower potential sheet is Ms·w²·r²/2 − k·r.

For strong linear coupling, angular motion on this sheet reduces to the ring Hamiltonian −α ∂²/∂φ² − β cos 3φ with antiperiodic wavefunctions, where α is the pseudorotational constant and β the warping amplitude from the quadratic coupling. At β = 0 the levels are αj² with j = ±1/2, ±3/2, …; jj stands for |j|. The warping couples j to j ± 3 with matrix element −β/2. For small β/α, the second-order shift of an E level is β²/α times (1/(jj² − (jj+3)²) + 1/(jj² − (jj−3)²))/4.
-/

open Real

namespace JahnTellerTroughAndSecondOrder

/-- For positive r, k, Ms and w, the lower-sheet potential with linear coupling alone equals a harmonic well of frequency w centred at the trough radius k/(Ms·w²), lowered by the Jahn–Teller energy k²/(2·Ms·w²). -/
theorem linear_jahn_teller_potential_completed_square (r k Ms w : ℝ) (hr : 0 < r) (hk : 0 < k) (hMs : 0 < Ms) (hw : 0 < w) :
    Ms * w ^ 2 * r ^ 2 / 2 - k * r = Ms * w ^ 2 * (r - k / (Ms * w ^ 2)) ^ 2 / 2 - k ^ 2 / (2 * Ms * w ^ 2) := by
  field_simp
  ring

/-- For positive jj and nonzero denominators, the two terms of the second-order warping shift, from the states jj + 3 and jj − 3, sum to 1/(2(4·jj² − 9)) in units of β²/α. -/
theorem second_order_warping_shift_closed_form (jj : ℝ) (hjj : 0 < jj) (hne : jj ^ 2 - (jj + 3) ^ 2 ≠ 0)
    (hne1 : jj ^ 2 - (jj - 3) ^ 2 ≠ 0) (hne2 : 2 * (4 * jj ^ 2 - 9) ≠ 0) :
    (1 / (jj ^ 2 - (jj + 3) ^ 2) + 1 / (jj ^ 2 - (jj - 3) ^ 2)) / 4 = 1 / (2 * (4 * jj ^ 2 - 9)) := by
  grind

end JahnTellerTroughAndSecondOrder
